import Mathlib

/-!
# Elliptic modulus for the capacitance between a gate sidewall and a source plane

A gate wall occupies x = 0, a < y < b, and a source plane occupies y = 0, c < x < d. A uniform, charge-free dielectric fills the quadrant x > 0, y > 0, and no flux passes through the bare parts of its edges. The lengths a and b are the distances of the gate's ends from the corner, c and d those of the source's ends.

The capacitance per width is ε·K(k′)/K(k), with permittivity ε, the complete elliptic integral K of the first kind and k′² = 1 − k². The symbol k2 is the squared modulus k² = (a² + c²)(b² + d²)/((b² + c²)(a² + d²)).

The symbol w is x², the square of the position on the horizontal edge. The fractional linear map t = (b² + c²)(w + a²)/((a² + c²)(w + b²)) gives its image t.
-/

open Real

namespace EllipticModulusForTheCapacitanceBetween

/-- The complementary squared modulus 1 − k2 equals (b² − a²)(d² − c²) divided by (b² + c²)(a² + d²). -/
theorem complementary_squared_modulus_factored (a b c d k2 : ℝ) (ha : 0 < a) (hb : 0 < b) (hc : 0 < c) (hd : 0 < d)
    (ek2 : k2 = (a ^ 2 + c ^ 2) * (b ^ 2 + d ^ 2) / ((b ^ 2 + c ^ 2) * (a ^ 2 + d ^ 2))) :
    1 - k2 = (b ^ 2 - a ^ 2) * (d ^ 2 - c ^ 2) / ((b ^ 2 + c ^ 2) * (a ^ 2 + d ^ 2)) := by
  subst ek2
  field_simp
  ring

/-- The fractional linear map sends the inner end of the source, w = c², to t = 1. -/
theorem source_inner_end_maps_to_one (a b c : ℝ) (ha : 0 < a) (hb : 0 < b) (hc : 0 < c) :
    (b ^ 2 + c ^ 2) * (c ^ 2 + a ^ 2) / ((a ^ 2 + c ^ 2) * (c ^ 2 + b ^ 2)) = 1 := by
  field_simp
  ring

/-- The fractional linear map sends the outer end of the source, w = d², to t = 1/k2. -/
theorem source_outer_end_maps_to_inverse_squared_modulus (a b c d k2 : ℝ) (ha : 0 < a) (hb : 0 < b) (hc : 0 < c) (hd : 0 < d)
    (ek2 : k2 = (a ^ 2 + c ^ 2) * (b ^ 2 + d ^ 2) / ((b ^ 2 + c ^ 2) * (a ^ 2 + d ^ 2))) :
    (b ^ 2 + c ^ 2) * (d ^ 2 + a ^ 2) / ((a ^ 2 + c ^ 2) * (d ^ 2 + b ^ 2)) = 1 / k2 := by
  subst ek2
  field_simp
  ring

/-- For a point w of the horizontal edge with image t, the difference 1 − t equals (b² − a²)(c² − w) divided by (a² + c²)(w + b²). -/
theorem one_sub_image_factored (a b c w t : ℝ) (ha : 0 < a) (hb : 0 < b) (hc : 0 < c) (hw : 0 < w)
    (et : t = (b ^ 2 + c ^ 2) * (w + a ^ 2) / ((a ^ 2 + c ^ 2) * (w + b ^ 2))) :
    1 - t = (b ^ 2 - a ^ 2) * (c ^ 2 - w) / ((a ^ 2 + c ^ 2) * (w + b ^ 2)) := by
  subst et
  field_simp
  ring

/-- For a point w of the horizontal edge with image t, the difference 1 − k2·t equals (b² − a²)(d² − w) divided by (a² + d²)(w + b²). -/
theorem one_sub_squared_modulus_mul_image_factored (a b c d w k2 t : ℝ) (ha : 0 < a) (hb : 0 < b) (hc : 0 < c) (hd : 0 < d) (hw : 0 < w)
    (ek2 : k2 = (a ^ 2 + c ^ 2) * (b ^ 2 + d ^ 2) / ((b ^ 2 + c ^ 2) * (a ^ 2 + d ^ 2)))
    (et : t = (b ^ 2 + c ^ 2) * (w + a ^ 2) / ((a ^ 2 + c ^ 2) * (w + b ^ 2))) :
    1 - k2 * t = (b ^ 2 - a ^ 2) * (d ^ 2 - w) / ((a ^ 2 + d ^ 2) * (w + b ^ 2)) := by
  subst et ek2
  field_simp
  ring

/-- If the gate starts at the corner (a = 0) and both electrodes end at the distance √3·c from it (b = d = √3·c), the squared modulus is 1/2. -/
theorem squared_modulus_eq_half_of_sqrt_three_ends (c : ℝ) (hc : 0 < c) (hne : ((√3 * c) ^ 2 + c ^ 2) * (0 ^ 2 + (√3 * c) ^ 2) ≠ 0) :
    (0 ^ 2 + c ^ 2) * ((√3 * c) ^ 2 + (√3 * c) ^ 2) / (((√3 * c) ^ 2 + c ^ 2) * (0 ^ 2 + (√3 * c) ^ 2)) = 1 / 2 := by
  field_simp
  rw [Real.sq_sqrt (by positivity)]
  ring

end EllipticModulusForTheCapacitanceBetween
